import Mathlib

/-!
# Superheated crystals: melt nucleation and matrix stress

A crystal heated above its melting point can melt by forming a spherical nucleus of melt inside it. The interface has the constant, isotropic energy gam per area, and g is the Gibbs energy of the crystal minus that of the melt, per volume of crystal. Strain energy around the nucleus is neglected. The variable x is the absolute temperature divided by the equilibrium melting temperature at zero pressure. For equal, constant-pressure heat capacities of crystal and melt at zero pressure, the nucleation barrier divided by the thermal energy is inversely proportional to x(x − 1)².

A spherical crystal particle may also sit in a large, isotropic, elastic matrix with shear modulus Gs. Beyond its thermal expansion, the matrix is displaced radially by A/r², where r is the distance from the particle's centre and A is a constant coefficient. The radial stress of this divergence-free field is 2·Gs times the derivative of the displacement with respect to r.
-/

open Real

namespace SuperheatedCrystalsMeltNucleationAndMatrix

/-- At the radius 2·gam/g, the work of forming a spherical melt nucleus, made up of its interface and volume terms, equals 16π·gam³/(3g²). -/
theorem nucleation_work_at_critical_radius (gam g : ℝ) (hgam : 0 < gam) (hg : 0 < g) :
    4 * π * (2 * gam / g) ^ 2 * gam - 4 * π * (2 * gam / g) ^ 3 * g / 3 = 16 * π * gam ^ 3 / (3 * g ^ 2) := by
  field_simp
  ring

/-- The derivative of x(x − 1)² with respect to the reduced temperature x is (x − 1)(3x − 1). -/
theorem deriv_reduced_temperature_factor (x : ℝ) (hx : 0 < x) :
    deriv (fun x ↦ x * (x - 1) ^ 2) x = (x - 1) * (3 * x - 1) := by
  have hder : HasDerivAt (fun x ↦ x * (x - 1) ^ 2) _ x :=
    (hasDerivAt_id' _).fun_mul (((hasDerivAt_id' _).sub_const 1).fun_pow 2)
  rw [hder.deriv]
  ring

/-- For the radial displacement A/r² of the matrix, the radial stress is −4·Gs·A/r³. -/
theorem radial_stress_of_matrix_displacement (r Gs A : ℝ) (hr : 0 < r) (hGs : 0 < Gs) (hA : 0 < A) :
    2 * Gs * deriv (fun r ↦ A / r ^ 2) r = (-4) * Gs * A / r ^ 3 := by
  have hder : HasDerivAt (fun r ↦ A / r ^ 2) _ r :=
    (hasDerivAt_const _ A).fun_div ((hasDerivAt_id' _).fun_pow 2) (by positivity)
  rw [hder.deriv]
  field_simp
  ring

end SuperheatedCrystalsMeltNucleationAndMatrix
